import Mathlib

/-!
# Electrostatic clamping pressure on a wafer across a gap

A conducting wafer lies above an electrode covered by an insulating dielectric, with a gap between dielectric and wafer. The layers are plane and parallel, edge fields are neglected, and there is no free charge in the dielectric, on its surface or in the gap. V is the potential of the wafer minus that of the electrode, d the thickness of the dielectric, er its relative permittivity, g the width of the gap and ez the vacuum permittivity. Cap = ez·er/(d + er·g) is the capacitance per area, and q is the charge per area on the wafer. pf = ez·er²·V²/(2(d + er·g)²) is the attractive pressure on the wafer, obtained from the field in the gap. For a dielectric of several layers, s is the sum of thickness over relative permittivity, and the pressure at fixed voltage is proportional to 1/(s + g)².
-/

open Real

namespace ElectrostaticClampingPressureOnAWafer

/-- At fixed voltage, −V²/2 times the derivative of the capacitance per area with respect to the gap equals the pressure pf. -/
theorem pressure_from_capacitance_at_fixed_voltage (V d er g ez pf : ℝ) (hV : 0 < V) (hd : 0 < d) (her : 0 < er) (hg : 0 < g) (hez : 0 < ez)
    (epf : pf = ez * er ^ 2 * V ^ 2 / (2 * (d + er * g) ^ 2)) :
    (-V ^ 2) * deriv (fun g ↦ ez * er / (d + er * g)) g / 2 = pf := by
  subst epf
  have hder : HasDerivAt (fun g ↦ ez * er / (d + er * g)) _ g :=
    (hasDerivAt_const _ (ez * er)).fun_div (((hasDerivAt_id' _).const_mul er).const_add d) (by positivity)
  rw [hder.deriv]
  field_simp
  ring

/-- At fixed charge, the derivative of the stored energy per area with respect to the gap is q²/(2ε₀). -/
theorem deriv_stored_energy_at_fixed_charge (d er g ez q : ℝ) (hd : 0 < d) (her : 0 < er) (hg : 0 < g) (hez : 0 < ez) (hq : 0 < q) :
    deriv (fun g ↦ q ^ 2 / (2 * (ez * er / (d + er * g)))) g = q ^ 2 / (2 * ez) := by
  have hder : HasDerivAt (fun g ↦ q ^ 2 / (2 * (ez * er / (d + er * g)))) _ g :=
    (hasDerivAt_const _ (q ^ 2)).fun_div (((hasDerivAt_const _ (ez * er)).fun_div (((hasDerivAt_id' _).const_mul er).const_add d) (by positivity)).const_mul 2) (by positivity)
  rw [hder.deriv]
  field_simp
  ring

/-- With the charge per area Cap·V inserted for q, the pressure expression q²/(2ε₀) equals pf. -/
theorem fixed_charge_pressure_eq_field_pressure (V d er g ez Cap pf : ℝ) (hV : 0 < V) (hd : 0 < d) (her : 0 < er) (hg : 0 < g)
    (hez : 0 < ez) (eCap : Cap = ez * er / (d + er * g))
    (epf : pf = ez * er ^ 2 * V ^ 2 / (2 * (d + er * g) ^ 2)) :
    (Cap * V) ^ 2 / (2 * ez) = pf := by
  subst epf eCap
  field_simp

/-- For a pressure proportional to 1/(s + g)², the derivative of its logarithm with respect to the gap is −2/(s + g). -/
theorem log_slope_of_inverse_square_pressure (g s : ℝ) (hg : 0 < g) (hs : 0 < s) :
    -deriv (fun g ↦ log ((s + g) ^ 2)) g = (-2) / (s + g) := by
  have hder : HasDerivAt (fun g ↦ log ((s + g) ^ 2)) _ g :=
    (((hasDerivAt_id' _).const_add s).fun_pow 2).log (by positivity)
  rw [hder.deriv]
  field_simp
  ring

end ElectrostaticClampingPressureOnAWafer
